import Mathlib

/-!
# Load balance and contact height in polishing a copper step with a spring-bed pad

A copper surface with step height h is polished at nominal pressure P₀. Raised areas cover a fixed fraction r. The pad is a bed of independent springs on a level, rigid backing. The pressures P_u on raised and P_d on down areas obey the load balance r·P_u + (1 − r)·P_d = P₀.

For linear springs, P = k·w, with stiffness k and compression w. Full contact gives P_u − P_d = k·h, and x = k·h/P₀ is the dimensionless step height. The pad first touches the down areas at h_c = P₀/(r·k).

For stiffening springs, P = k·w·(1 + w/ℓ), with stiffening length ℓ. First touch occurs at the step height h_c′ satisfying k·h_c′·(1 + h_c′/ℓ) = P₀/r. The dimensionless quantities are q = h_c/ℓ and xc = h_c′/h_c.
-/

open Real

namespace LoadBalanceAndContactHeightIn

/-- For linear springs in full contact, the pressures P_u/P₀ = 1 + (1 − r)·x and P_d/P₀ = 1 − r·x, weighted by the area fractions r and 1 − r, sum to 1. -/
theorem linear_pad_pressures_satisfy_load_balance (x r : ℝ) (hx : 0 < x) (hr : 0 < r) :
    r * (1 + (1 - r) * x) + (1 - r) * (1 - r * x) = 1 := by
  ring

/-- For stiffening springs with q > 0, the relative contact height xc = (√(1 + 4q) − 1)/(2q) satisfies the first-touch condition xc·(1 + q·xc) = 1. -/
theorem stiffening_pad_contact_height_satisfies_first_touch_condition (q xc : ℝ) (hq : 0 < q) (exc : xc = (√(1 + 4 * q) - 1) / (2 * q)) :
    xc * (1 + q * xc) = 1 := by
  subst exc
  grind

end LoadBalanceAndContactHeightIn
